import Mathlib

/-!
# Best ion energy for cleaning a deposit at fixed ion power

Ions of energy En clean a deposit at fixed ion power. The yield (formula units removed per ion) is assumed to be Y = Cy(√En − √Eth) above the threshold Eth and zero otherwise, with constant Cy > 0. Yields add, so the removal rate is proportional to the efficiency Y/En, which peaks at En = 4·Eth.

With xx = En/Eth ≥ 1, the efficiency relative to its peak is f = 4(√xx − 1)/xx. The symbol dl is the square root of the accepted fractional efficiency loss. Eone and Etwo are the ion energies of two cleaning runs.

If each ion costs an additional energy Eo, the removal per unit supplied energy above threshold is Cy(uu − aa)/(uu² + Eo), where uu = √En and aa = √Eth.
-/

open Real

namespace BestIonEnergyForCleaningA

/-- At En = 4·Eth, the derivative of the yield with respect to the ion energy is Cy/(4√Eth). -/
theorem yield_slope_at_four_times_threshold (Eth Cy : ℝ) (hEth : 0 < Eth) (hCy : 0 < Cy) :
    deriv (fun En ↦ Cy * (√En - √Eth)) (4 * Eth) = Cy / (4 * √Eth) := by
  have hder : HasDerivAt (fun En ↦ Cy * (√En - √Eth)) _ (4 * Eth) :=
    (((hasDerivAt_id' _).sqrt (by positivity)).sub_const (√Eth)).const_mul Cy
  rw [hder.deriv]
  simp
  ring

/-- The expression 1/[2(1 − √(Eth/En))] for the logarithmic slope d(ln Y)/d(ln En) of the yield equals 1 at En = 4·Eth. -/
theorem log_slope_eq_one_at_four_times_threshold (Eth : ℝ) (hEth : 0 < Eth) (hne : 2 * (1 - √(Eth / (4 * Eth))) ≠ 0) :
    1 / (2 * (1 - √(Eth / (4 * Eth)))) = 1 := by
  field_simp
  ring

/-- At an ion energy of sixteen times the threshold, the yield is 3·Cy·√Eth. -/
theorem yield_at_sixteen_times_threshold (Eth Cy : ℝ) (hEth : 0 < Eth) (hCy : 0 < Cy) :
    Cy * (√(16 * Eth) - √Eth) = 3 * Cy * √Eth := by
  simp
  ring

/-- The expression 4(√xx − 1)/xx for the relative efficiency equals 1 − (1 − 2/√xx)². -/
theorem relative_efficiency_eq_one_sub_square (xx : ℝ) (hxx : 0 < xx) :
    4 * (√xx - 1) / xx = 1 - (1 - 2 / √xx) ^ 2 := by
  grind

/-- With 2/(1 + dl) in place of √xx, the expression for the relative efficiency equals 1 − dl². For dl < 1 this point is the lower edge of the accepted energy window. -/
theorem relative_efficiency_at_lower_window_edge (dl : ℝ) (hdl : 0 < dl) :
    4 * (2 / (1 + dl) - 1) / (2 / (1 + dl)) ^ 2 = 1 - dl ^ 2 := by
  field_simp
  ring

/-- With 2/(1 − dl) in place of √xx and dl ≠ 1, the expression for the relative efficiency equals 1 − dl². For dl < 1 this point is the upper edge of the accepted energy window. -/
theorem relative_efficiency_at_upper_window_edge (dl : ℝ) (hdl : 0 < dl) (hne : (2 / (1 - dl)) ^ 2 ≠ 0) (hne1 : 1 - dl ≠ 0) :
    4 * (2 / (1 - dl) - 1) / (2 / (1 - dl)) ^ 2 = 1 - dl ^ 2 := by
  field_simp
  ring

/-- Let ρ = (√Etwo − √Eth)/(√Eone − √Eth), the ratio of the yields of two runs above threshold. If ρ is defined and differs from 1, then (ρ√Eone − √Etwo)/(ρ − 1) = √Eth. -/
theorem sqrt_threshold_from_yield_ratio (Eth Eone Etwo : ℝ) (hEth : 0 < Eth) (hEone : 0 < Eone) (hEtwo : 0 < Etwo)
    (hne : (√Etwo - √Eth) / (√Eone - √Eth) - 1 ≠ 0) (hne1 : √Eone - √Eth ≠ 0) :
    ((√Etwo - √Eth) / (√Eone - √Eth) * √Eone - √Etwo) / ((√Etwo - √Eth) / (√Eone - √Eth) - 1) = √Eth := by
  grind

/-- With a cost Eo > 0 per ion, the derivative of the efficiency Cy(uu − aa)/(uu² + Eo) with respect to uu, the square root of the ion energy, is Cy(Eo + 2·aa·uu − uu²)/(uu² + Eo)². -/
theorem deriv_efficiency_with_cost_per_ion (Cy Eo uu aa : ℝ) (hCy : 0 < Cy) (hEo : 0 < Eo) (huu : 0 < uu) (haa : 0 < aa) :
    deriv (fun uu ↦ Cy * (uu - aa) / (uu ^ 2 + Eo)) uu = Cy * (Eo + 2 * aa * uu - uu ^ 2) / (uu ^ 2 + Eo) ^ 2 := by
  have hder : HasDerivAt (fun uu ↦ Cy * (uu - aa) / (uu ^ 2 + Eo)) _ uu :=
    (((hasDerivAt_id' _).sub_const aa).const_mul Cy).fun_div (((hasDerivAt_id' _).fun_pow 2).add_const Eo) (by positivity)
  rw [hder.deriv]
  ring

end BestIonEnergyForCleaningA
